import Mathlib

/-!
# First-order errors of two condensate velocities inferred from fringes

A free, non-interacting ⁸⁷Rb condensate (atomic mass m) consists of two narrow packets with velocities 0 < v₁ < v₂ and mean u = (v₁ + v₂)/2. In the narrow-packet limit, its density fringes have spacing d = 2πħ/(m(v₂ − v₁)), and the fringes of Kijowski's arrival-time distribution have period τ = d/u. Hence v₁ = d/τ − πħ/(md) = u(1 − η) and v₂ = d/τ + πħ/(md) = u(1 + η), where η = (v₂ − v₁)/(2u) = πħτ/(md²).

In the theorems, et is the unperturbed η, xd is the relative change δd/d, and xt is δτ/τ. The dimensionless differentiation variable ep scales these changes: d becomes d(1 + ep·xd) and τ becomes τ(1 + ep·xt). The differentiated functions are the perturbed velocities divided by the unperturbed u. The hypotheses hne and hne1, that the denominators are nonzero at ep = 0, always hold.
-/

open Real

namespace FirstOrderErrorsOfTwoCondensate

/-- The derivative at ep = 0 of the perturbed slower velocity, in units of the unperturbed u, is (1 + η) δd/d − δτ/τ. Multiplied by u, this reads δv₁ = v₂ δd/d − u δτ/τ. -/
theorem slow_velocity_first_order_change (et xd xt : ℝ) (het : 0 < et) (hne : 1 + 0 * xt ≠ 0) (hne1 : 1 + 0 * xd ≠ 0) :
    deriv (fun ep ↦ (1 + ep * xd) / (1 + ep * xt) - et / (1 + ep * xd)) 0 = (1 + et) * xd - xt := by
  have hder : HasDerivAt (fun ep ↦ (1 + ep * xd) / (1 + ep * xt) - et / (1 + ep * xd)) _ 0 :=
    ((((hasDerivAt_id' _).mul_const xd).const_add 1).fun_div (((hasDerivAt_id' _).mul_const xt).const_add 1) (by positivity)).fun_sub ((hasDerivAt_const _ et).fun_div (((hasDerivAt_id' _).mul_const xd).const_add 1) (by positivity))
  rw [hder.deriv]
  ring

/-- The derivative at ep = 0 of the perturbed faster velocity, in units of the unperturbed u, is (1 − η) δd/d − δτ/τ. Multiplied by u, this reads δv₂ = v₁ δd/d − u δτ/τ. -/
theorem fast_velocity_first_order_change (et xd xt : ℝ) (het : 0 < et) (hne : 1 + 0 * xt ≠ 0) (hne1 : 1 + 0 * xd ≠ 0) :
    deriv (fun ep ↦ (1 + ep * xd) / (1 + ep * xt) + et / (1 + ep * xd)) 0 = (1 - et) * xd - xt := by
  have hder : HasDerivAt (fun ep ↦ (1 + ep * xd) / (1 + ep * xt) + et / (1 + ep * xd)) _ 0 :=
    ((((hasDerivAt_id' _).mul_const xd).const_add 1).fun_div (((hasDerivAt_id' _).mul_const xt).const_add 1) (by positivity)).fun_add ((hasDerivAt_const _ et).fun_div (((hasDerivAt_id' _).mul_const xd).const_add 1) (by positivity))
  rw [hder.deriv]
  ring

end FirstOrderErrorsOfTwoCondensate
